import Mathlib

/-!
# Metal and dielectric thickness in stacked word lines

A word line is a metal strip in a slot of height g, repeated at vertical pitch H, with oxide filling the rest. Above and below the metal lie a liner of thickness t and a blocking film of thickness b; r is the oxide permittivity divided by the film permittivity. The liner shares the metal's potential but carries no current. Resistivity is constant, and the capacitance is that of parallel plates to both neighbouring planes, held at fixed potential.

The metal thickness is m = g − 2t − 2b, the oxide-equivalent dielectric thickness H − g + 2rb, and S their sum. Resistance times capacitance, RC, is inversely proportional to their product. M = H − 2t − 2b is the metal thickness at g = H. Further, y = 1/H, b1 = H/2 − t (written b1) is the film thickness at which M vanishes, and q = b1 − b.
-/

open Real

namespace MetalAndDielectricThicknessInStacked

/-- The product of metal thickness and oxide-equivalent dielectric thickness has zero derivative with respect to the slot height g at g = H/2 + t + b(1 + r). -/
theorem thickness_product_stationary_at_equal_thickness_slot (H t b r : ℝ) (hH : 0 < H) (ht : 0 < t) (hb : 0 < b) (hr : 0 < r) :
    deriv (fun g ↦ (g - 2 * t - 2 * b) * (H - g + 2 * r * b)) (H / 2 + t + b * (1 + r)) = 0 := by
  have hder : HasDerivAt (fun g ↦ (g - 2 * t - 2 * b) * (H - g + 2 * r * b)) _ (H / 2 + t + b * (1 + r)) :=
    (((hasDerivAt_id' _).sub_const (2 * t)).sub_const (2 * b)).fun_mul (((hasDerivAt_id' _).const_sub H).add_const (2 * r * b))
  rw [hder.deriv]
  ring

/-- Where the slot fills the whole pitch, g = H, the derivative of the thickness product with respect to g is 2t + 2b(1 + r) − H. -/
theorem thickness_product_slope_at_full_pitch_slot (H t b r : ℝ) (hH : 0 < H) (ht : 0 < t) (hb : 0 < b) (hr : 0 < r) :
    deriv (fun g ↦ (g - 2 * t - 2 * b) * (H - g + 2 * r * b)) H = 2 * t + 2 * b * (1 + r) - H := by
  have hder : HasDerivAt (fun g ↦ (g - 2 * t - 2 * b) * (H - g + 2 * r * b)) _ H :=
    (((hasDerivAt_id' _).sub_const (2 * t)).sub_const (2 * b)).fun_mul (((hasDerivAt_id' _).const_sub H).add_const (2 * r * b))
  rw [hder.deriv]
  ring

/-- At the pitch H = 2t + 2b(1 + r), the equal-thickness expression 4/S² for RC equals the full-slot expression 1/(2rb)², both without their common prefactor. -/
theorem rc_branches_agree_at_crossover_pitch (t b r : ℝ) (ht : 0 < t) (hb : 0 < b) (hr : 0 < r)
    (hne : (2 * t + 2 * b * (1 + r) - 2 * t - 2 * b * (1 - r)) ^ 2 ≠ 0) :
    4 / (2 * t + 2 * b * (1 + r) - 2 * t - 2 * b * (1 - r)) ^ 2 = 1 / (2 * r * b) ^ 2 := by
  ring

/-- For equal metal and dielectric thicknesses, RC times H², scaled to 1 at y = 0, has the derivative 4(t + b(1 − r)) with respect to the inverse pitch y at y = 0. -/
theorem scaled_rc_slope_in_inverse_pitch (t b r : ℝ) (ht : 0 < t) (hb : 0 < b) (hr : 0 < r)
    (hne : (1 - (2 * t + 2 * b * (1 - r)) * 0) ^ 2 ≠ 0) :
    deriv (fun y ↦ 1 / (1 - (2 * t + 2 * b * (1 - r)) * y) ^ 2) 0 = 4 * (t + b * (1 - r)) := by
  have hder : HasDerivAt (fun y ↦ 1 / (1 - (2 * t + 2 * b * (1 - r)) * y) ^ 2) _ 0 :=
    (hasDerivAt_const _ 1).fun_div ((((hasDerivAt_id' _).const_mul (2 * t + 2 * b * (1 - r))).const_sub 1).fun_pow 2) (by positivity)
  rw [hder.deriv]
  ring

/-- For equal metal and dielectric thicknesses, the derivative of RC with respect to the liner thickness t at t = 0, divided by RC there, is 4/(H − 2b(1 − r)). -/
theorem relative_rc_slope_in_liner_thickness (H b r : ℝ) (hH : 0 < H) (hb : 0 < b) (hr : 0 < r)
    (hne : (H - 2 * 0 - 2 * b * (1 - r)) ^ 2 ≠ 0) (hne1 : H - 2 * b * (1 - r) ≠ 0) :
    deriv (fun t ↦ 1 / (H - 2 * t - 2 * b * (1 - r)) ^ 2) 0 * (H - 2 * b * (1 - r)) ^ 2 = 4 / (H - 2 * b * (1 - r)) := by
  have hder : HasDerivAt (fun t ↦ 1 / (H - 2 * t - 2 * b * (1 - r)) ^ 2) _ 0 :=
    (hasDerivAt_const _ 1).fun_div (((((hasDerivAt_id' _).const_mul 2).const_sub H).sub_const (2 * b * (1 - r))).fun_pow 2) (by positivity)
  rw [hder.deriv]
  grind

/-- For a slot that fills the pitch, RC times q, scaled to 1 at q = 0, has the derivative 1/b1 with respect to q at q = 0. -/
theorem scaled_full_slot_rc_slope_in_film_margin (b1 : ℝ) (hb1 : 0 < b1) (hne : b1 - 0 ≠ 0) :
    deriv (fun q ↦ b1 / (b1 - q)) 0 = 1 / b1 := by
  have hder : HasDerivAt (fun q ↦ b1 / (b1 - q)) _ 0 :=
    (hasDerivAt_const _ b1).fun_div ((hasDerivAt_id' _).const_sub b1) (by positivity)
  rw [hder.deriv]
  field_simp
  ring

/-- For equal metal and dielectric thicknesses, RC divided by its value at r = 0 has the derivative −4b/M with respect to the permittivity ratio r at r = 0. -/
theorem relative_rc_slope_in_permittivity_ratio (b M : ℝ) (hb : 0 < b) (hM : 0 < M) (hne : (M + 2 * 0 * b) ^ 2 ≠ 0) :
    deriv (fun r ↦ M ^ 2 / (M + 2 * r * b) ^ 2) 0 = (-4) * b / M := by
  have hder : HasDerivAt (fun r ↦ M ^ 2 / (M + 2 * r * b) ^ 2) _ 0 :=
    (hasDerivAt_const _ (M ^ 2)).fun_div (((((hasDerivAt_id' _).const_mul 2).mul_const b).const_add M).fun_pow 2) (by positivity)
  rw [hder.deriv]
  field_simp
  ring

/-- At fixed S, RC times the metal thickness m, scaled to 1 at m = 0, has the derivative 1/S with respect to m at m = 0. -/
theorem scaled_rc_slope_in_metal_thickness (S : ℝ) (hS : 0 < S) (hne : S - 0 ≠ 0) :
    deriv (fun m ↦ S / (S - m)) 0 = 1 / S := by
  have hder : HasDerivAt (fun m ↦ S / (S - m)) _ 0 :=
    (hasDerivAt_const _ S).fun_div ((hasDerivAt_id' _).const_sub S) (by positivity)
  rw [hder.deriv]
  field_simp
  ring

end MetalAndDielectricThicknessInStacked
